import Mathlib

/-!
# Series stack and logical effort of a NAND gate under velocity saturation

A NAND gate pulls down through n equal nMOS transistors in series, each of length L. Premises: gradual-channel charge, common threshold, no body effect, gate capacitance proportional to width, drive equal to saturation current, and carrier speed 2v_s·z/(1+z) for z = E/E_c ≤ 1 (field over critical field), v_s beyond. Normalized currents i are currents divided by width·(oxide capacitance per area)·v_s.

The symbol a is the overdrive (supply minus threshold). In the field relation, u is the local channel potential; elsewhere it is the output voltage. In the width-factor and effort theorems, m = n, b = E_c·L, and q is the reference inverter's pMOS/nMOS width ratio; elsewhere b = n·E_c·L. All variables are positive. The unsaturated stack carries i(u) = (a²−(a−u)²)/(b+u) and saturates when i = a−u. Logical effort is input capacitance relative to an inverter of equal drive.
-/

open Real

namespace SeriesStackAndLogicalEffortOf

/-- If the normalized current i = 2(a−u)z/(1+z) at channel potential u is nonzero, then 2(a−u)/i − 1 equals 1/z, the ratio of the critical field to the local field. -/
theorem inverse_field_from_channel_current (a u z : ℝ) (ha : 0 < a) (hu : 0 < u) (hz : 0 < z) (hne : 2 * (a - u) * z / (1 + z) ≠ 0) :
    2 * (a - u) / (2 * (a - u) * z / (1 + z)) - 1 = 1 / z := by
  grind

/-- The normalized current of the unsaturated stack, (a² − (a−u)²)/(b+u), equals u(2a−u)/(b+u). -/
theorem stack_current_factored_form (a b u : ℝ) (ha : 0 < a) (hb : 0 < b) (hu : 0 < u) :
    (a ^ 2 - (a - u) ^ 2) / (b + u) = u * (2 * a - u) / (b + u) := by
  ring

/-- The normalized current of the unsaturated stack minus a − u, the value at which the top transistor saturates, equals (u(a+b) − ba)/(b+u). -/
theorem stack_current_minus_saturation_bound (a b u : ℝ) (ha : 0 < a) (hb : 0 < b) (hu : 0 < u) :
    u * (2 * a - u) / (b + u) - (a - u) = (u * (a + b) - b * a) / (b + u) := by
  field_simp
  ring

/-- At the saturation voltage u = ab/(a+b), the normalized stack current u(2a−u)/(b+u) equals a²/(a+b). -/
theorem stack_current_at_saturation_voltage (a b : ℝ) (ha : 0 < a) (hb : 0 < b) :
    a * b / (a + b) * (2 * a - a * b / (a + b)) / (b + a * b / (a + b)) = a ^ 2 / (a + b) := by
  field_simp
  ring

/-- The overdrive minus the saturation voltage ab/(a+b) equals a²/(a+b), the normalized saturation current of the stack. -/
theorem overdrive_minus_saturation_voltage (a b : ℝ) (ha : 0 < a) (hb : 0 < b) :
    a - a * b / (a + b) = a ^ 2 / (a + b) := by
  field_simp
  ring

/-- With b = E_c·L, the ratio of the normalized saturation current of one transistor, a²/(a+b), to that of a stack of m, a²/(a+mb), equals 1 + (m−1)/(1 + a/b). This ratio is the stack's width factor for equal drive. -/
theorem width_factor_for_equal_drive (a b m : ℝ) (ha : 0 < a) (hb : 0 < b) (hm : 0 < m) :
    a ^ 2 / (a + b) / (a ^ 2 / (a + m * b)) = 1 + (m - 1) / (1 + a / b) := by
  field_simp
  ring

/-- With b = E_c·L and the width factor k = (a+mb)/(a+b), the logical effort (k+q)/(1+q) of an m-input NAND gate equals 1 + (m−1)/((1+q)(1 + a/b)). -/
theorem nand_logical_effort_closed_form (a b m q : ℝ) (ha : 0 < a) (hb : 0 < b) (hm : 0 < m) (hq : 0 < q) :
    ((a + m * b) / (a + b) + q) / (1 + q) = 1 + (m - 1) / ((1 + q) * (1 + a / b)) := by
  field_simp
  ring

/-- The derivative of the unsaturated stack's normalized current u(2a−u)/(b+u) with respect to the output voltage u is (2b(a−u) − u²)/(b+u)². -/
theorem stack_current_derivative_in_output_voltage (a b u : ℝ) (ha : 0 < a) (hb : 0 < b) (hu : 0 < u) :
    deriv (fun u ↦ u * (2 * a - u) / (b + u)) u = (2 * b * (a - u) - u ^ 2) / (b + u) ^ 2 := by
  have hder : HasDerivAt (fun u ↦ u * (2 * a - u) / (b + u)) _ u :=
    ((hasDerivAt_id' _).fun_mul ((hasDerivAt_id' _).const_sub (2 * a))).fun_div ((hasDerivAt_id' _).const_add b) (by positivity)
  rw [hder.deriv]
  ring

/-- At the saturation voltage u = ab/(a+b), the numerator 2b(a−u) − u² of the current's derivative equals that voltage times the sum of the overdrive a and the normalized saturation current a²/(a+b). -/
theorem current_slope_numerator_at_saturation_voltage (a b : ℝ) (ha : 0 < a) (hb : 0 < b) :
    2 * b * (a - a * b / (a + b)) - (a * b / (a + b)) ^ 2 = a * b / (a + b) * (a + a ^ 2 / (a + b)) := by
  field_simp
  ring

/-- Where the denominators are nonzero, the reciprocal of the unsaturated stack's normalized current, which is the integrand of the fall time, splits into c/u + ½(1+c)/(a − u/2), with c = b/(2a). -/
theorem inverse_stack_current_partial_fractions (a b u : ℝ) (ha : 0 < a) (hb : 0 < b) (hu : 0 < u) (hne : a ^ 2 - (a - u) ^ 2 ≠ 0)
    (hne1 : a - u / 2 ≠ 0) :
    (b + u) / (a ^ 2 - (a - u) ^ 2) = b / (2 * a) / u + 1 / 2 * (1 + b / (2 * a)) / (a - u / 2) := by
  grind

end SeriesStackAndLogicalEffortOf
